import Mathlib

/-!
# Mirror source for heat released below a wafer surface

An electron-beam shot releases a small heat En at a point at depth d inside a wafer. The wafer is modelled as a half-space with constant thermal properties, a uniform initial temperature and no heat flow through its surface. To meet the surface condition, an equal mirror source is placed at height d above the surface, and each source contributes the temperature rise of a point release in full space.

Here t is the time since the release, k the thermal diffusivity, and cv the heat capacity per volume. The coordinate z is the depth below the surface, b is the distance from the source measured parallel to the surface, and w is the summed temperature rise at b, z and t.
-/

open Real

namespace MirrorSourceForHeatReleasedBelow

/-- The summed temperature rise of the buried source and its mirror source at depth z equals the sum at the mirrored position −z. -/
theorem source_and_mirror_rise_even_in_depth (t k En cv z d b w : ℝ) (ht : 0 < t) (hk : 0 < k) (hEn : 0 < En) (hcv : 0 < cv)
    (hz : 0 < z) (hd : 0 < d) (hb : 0 < b)
    (ew : w = En / (cv * (√(4 * π * k * t)) ^ 3) * (exp ((-(b ^ 2 + (z - d) ^ 2)) / (4 * k * t)) + exp ((-(b ^ 2 + (z + d) ^ 2)) / (4 * k * t)))) :
    w = En / (cv * (√(4 * π * k * t)) ^ 3) * (exp ((-(b ^ 2 + ((-z) - d) ^ 2)) / (4 * k * t)) + exp ((-(b ^ 2 + ((-z) + d) ^ 2)) / (4 * k * t))) := by
  subst ew
  ring

/-- At the surface, the contributions of the buried source and its mirror source add up to twice the full-space rise of a single source at the straight distance √(b² + d²). -/
theorem surface_rise_eq_twice_full_space_rise (t k En cv d b : ℝ) (ht : 0 < t) (hk : 0 < k) (hEn : 0 < En) (hcv : 0 < cv) (hd : 0 < d)
    (hb : 0 < b) :
    En / (cv * (√(4 * π * k * t)) ^ 3) * (exp ((-(b ^ 2 + (0 - d) ^ 2)) / (4 * k * t)) + exp ((-(b ^ 2 + (0 + d) ^ 2)) / (4 * k * t))) = 2 * En / (cv * (√(4 * π * k * t)) ^ 3) * exp ((-(√(b ^ 2 + d ^ 2)) ^ 2) / (4 * k * t)) := by
  rw [Real.sq_sqrt (by positivity)]
  ring

end MirrorSourceForHeatReleasedBelow
